import Mathlib

/-!
# Vapour uptake by a carrier-gas bubble rising through a liquid precursor

A bubble of carrier gas enters a pure liquid precursor without vapour and collects it through its surface. The bubble is a sphere of fixed radius a that rises at constant speed U over the vertical distance H. The vapour is dilute and the temperature constant. The molar flux into the gas is k times the difference between the constant concentration cs at the bubble surface and the mean concentration in the bubble, with a constant mass-transfer coefficient k.

The time since release is t, and cc is the mean precursor concentration in the bubble at time t. The fractional saturation at the end of the rise, th = 1 − exp(−Nn), is the mean concentration there divided by cs, with Nn = 3kH/(aU).
-/

open Real

namespace VapourUptakeByACarrierGas

/-- For the concentration cs(1 − exp(−3kt/a)), the precursor amount in the bubble changes at a rate equal to the surface area times the flux k(cs − cc). -/
theorem bubble_concentration_satisfies_precursor_balance (t a k cs cc : ℝ) (ht : 0 < t) (ha : 0 < a) (hk : 0 < k) (hcs : 0 < cs)
    (ecc : cc = cs * (1 - exp ((-3) * k * t / a))) :
    deriv (fun t ↦ 4 * π * a ^ 3 / 3 * (cs * (1 - exp ((-3) * k * t / a)))) t = 4 * π * a ^ 2 * k * (cs - cc) := by
  subst ecc
  have hder : HasDerivAt (fun t ↦ 4 * π * a ^ 3 / 3 * (cs * (1 - exp ((-3) * k * t / a)))) _ t :=
    (((((hasDerivAt_id' _).const_mul ((-3) * k)).div_const a).exp.const_sub 1).const_mul cs).const_mul (4 * π * a ^ 3 / 3)
  rw [hder.deriv]
  field_simp
  ring

/-- The concentration cs(1 − exp(−3kt/a)) is zero at t = 0, as required for a carrier that enters free of precursor. -/
theorem bubble_concentration_zero_at_release (a k cs : ℝ) (ha : 0 < a) (hk : 0 < k) (hcs : 0 < cs) :
    cs * (1 - exp ((-3) * k * 0 / a)) = 0 := by
  norm_num

/-- The relative change of the final saturation th per relative change of the rise distance H, at fixed a, U and k, is Nn/(exp(Nn) − 1). -/
theorem sensitivity_of_saturation_to_rise_distance (a k U H Nn th : ℝ) (ha : 0 < a) (hk : 0 < k) (hU : 0 < U) (hH : 0 < H) (hne : th ≠ 0)
    (hne1 : exp Nn - 1 ≠ 0) (eNn : Nn = 3 * k * H / (a * U)) (eth : th = 1 - exp (-Nn)) :
    H * deriv (fun H ↦ 1 - exp (-(3 * k * H / (a * U)))) H / th = Nn / (exp Nn - 1) := by
  subst eth eNn
  have hder : HasDerivAt (fun H ↦ 1 - exp (-(3 * k * H / (a * U)))) _ H :=
    (((hasDerivAt_id' _).const_mul (3 * k)).div_const (a * U)).fun_neg.exp.const_sub 1
  rw [hder.deriv]
  simp only [Real.exp_add, Real.exp_sub, Real.exp_neg]
  field_simp

end VapourUptakeByACarrierGas
